import Mathlib

/-!
# Bandwidth density of an array of unrepeated parallel wires

A metal layer holds a long array of parallel lines of width w, edge-to-edge spacing sp, thickness th and length Ln, without repeaters. One conducting plane lies a gap Hp above the lines and another lies Hp below. The metal has resistivity rr and the insulator permittivity ep, both constant. The resistance of a line is R = rr·Ln/(w·th). Its capacitance is the parallel-plate sum C = ep·Ln·(2·th/sp + 2·w/Hp), with neighbours and planes at constant potential and no fringe fields. The bit rate of a line is taken as kk/(R·C), with kk a constant pure number. The bandwidth density D is this rate divided by the pitch w + sp. The length aa stands for √(th·Hp), and f is the share of the side-wall part, 2·ep·Ln·th/sp, in C.
-/

open Real

namespace BandwidthDensityOfAnArrayOf

/-- The reciprocal of the bandwidth density is 2·rr·ep·Ln²/kk times the pitch times the sum of 1/(w·sp) and 1/(th·Hp). -/
theorem reciprocal_bandwidth_density_eq (w sp th Hp Ln rr ep kk D : ℝ) (hw : 0 < w) (hsp : 0 < sp) (hth : 0 < th) (hHp : 0 < Hp)
    (hLn : 0 < Ln) (hrr : 0 < rr) (hep : 0 < ep) (hkk : 0 < kk)
    (eD : D = kk / (rr * Ln / (w * th) * ep * Ln * (2 * th / sp + 2 * w / Hp)) / (w + sp)) :
    1 / D = 2 * rr * ep * Ln ^ 2 / kk * (w + sp) * (1 / (w * sp) + 1 / (th * Hp)) := by
  subst eD
  field_simp

/-- The pitch times the sum of 1/(w·sp) and 1/aa² equals 4/aa plus a term in the square of w − aa and a term in the square of sp − aa. -/
theorem pitch_factor_eq_constant_add_square_terms (w sp aa : ℝ) (hw : 0 < w) (hsp : 0 < sp) (haa : 0 < aa) :
    (w + sp) * (1 / (w * sp) + 1 / aa ^ 2) = 4 / aa + (w - aa) ^ 2 / (aa ^ 2 * w) + (sp - aa) ^ 2 / (aa ^ 2 * sp) := by
  field_simp
  ring

/-- At fixed spacing, the logarithmic derivative ∂ln D/∂ln w of the bandwidth density is the side-wall share of the capacitance minus the width's share of the pitch. -/
theorem log_derivative_bandwidth_density_width (w sp th Hp Ln rr ep kk f : ℝ) (hw : 0 < w) (hsp : 0 < sp) (hth : 0 < th) (hHp : 0 < Hp)
    (hLn : 0 < Ln) (hrr : 0 < rr) (hep : 0 < ep) (hkk : 0 < kk)
    (ef : f = th / sp / (th / sp + w / Hp)) :
    w * deriv (fun w ↦ log (kk / (rr * Ln / (w * th) * ep * Ln * (2 * th / sp + 2 * w / Hp)) / (w + sp))) w = f - w / (w + sp) := by
  subst ef
  have hder : HasDerivAt (fun w ↦ log (kk / (rr * Ln / (w * th) * ep * Ln * (2 * th / sp + 2 * w / Hp)) / (w + sp))) _ w :=
    (((hasDerivAt_const _ kk).fun_div (((((hasDerivAt_const _ (rr * Ln)).fun_div ((hasDerivAt_id' _).mul_const th) (by positivity)).mul_const ep).mul_const Ln).fun_mul ((((hasDerivAt_id' _).const_mul 2).div_const Hp).const_add (2 * th / sp))) (by positivity)).fun_div ((hasDerivAt_id' _).add_const sp) (by positivity)).log (by positivity)
  rw [hder.deriv]
  field_simp
  ring

/-- At fixed width, the logarithmic derivative ∂ln D/∂ln sp of the bandwidth density is the side-wall share of the capacitance minus the spacing's share of the pitch. -/
theorem log_derivative_bandwidth_density_spacing (w sp th Hp Ln rr ep kk f : ℝ) (hw : 0 < w) (hsp : 0 < sp) (hth : 0 < th) (hHp : 0 < Hp)
    (hLn : 0 < Ln) (hrr : 0 < rr) (hep : 0 < ep) (hkk : 0 < kk)
    (ef : f = th / sp / (th / sp + w / Hp)) :
    sp * deriv (fun sp ↦ log (kk / (rr * Ln / (w * th) * ep * Ln * (2 * th / sp + 2 * w / Hp)) / (w + sp))) sp = f - sp / (w + sp) := by
  subst ef
  have hder : HasDerivAt (fun sp ↦ log (kk / (rr * Ln / (w * th) * ep * Ln * (2 * th / sp + 2 * w / Hp)) / (w + sp))) _ sp :=
    (((hasDerivAt_const _ kk).fun_div ((((hasDerivAt_const _ (2 * th)).fun_div (hasDerivAt_id' _) (by positivity)).add_const (2 * w / Hp)).const_mul (rr * Ln / (w * th) * ep * Ln)) (by positivity)).fun_div ((hasDerivAt_id' _).const_add w) (by positivity)).log (by positivity)
  rw [hder.deriv]
  field_simp
  ring

/-- When width and spacing both equal √(th·Hp), the bandwidth density is kk·√(th·Hp)/(8·rr·ep·Ln²). -/
theorem bandwidth_density_at_width_eq_spacing_eq_sqrt (th Hp Ln rr ep kk : ℝ) (hth : 0 < th) (hHp : 0 < Hp) (hLn : 0 < Ln) (hrr : 0 < rr)
    (hep : 0 < ep) (hkk : 0 < kk) :
    kk / (rr * Ln / (√(th * Hp) * th) * ep * Ln * (2 * th / √(th * Hp) + 2 * √(th * Hp) / Hp)) / (√(th * Hp) + √(th * Hp)) = kk * √(th * Hp) / (8 * rr * ep * Ln ^ 2) := by
  field_simp
  rw [Real.sq_sqrt (by positivity)]
  ring

end BandwidthDensityOfAnArrayOf
